import Mathlib

/-!
# Fields and potential in a depleted layer with a floating guard ring

A reverse-biased p⁺ junction at x = 0 borders an n-type layer of permittivity ee and uniform donor charge density ρ = 2·ee·kk, treated in the static, one-dimensional depletion approximation. A floating guard ring, a sheet with net charge qq per unit area, lies at x = ss. Depletion extends a further width dd, ending at position y.

For a neutral ring, the bulk potential minus that at position x is kk·(y − x)². A three-node model interpolates this linearly across each cell, which starts at a and has width L.

Fields are counted positive towards the junction. Taken as premises from Gauss's law: the junction-to-ring voltage is kk·ss² + 2·kk·ss·dd + qq·ss/ee; dividing by ss gives the gap's mean field; the field is kk·ss above this mean at the junction and kk·ss below it on the ring's inner (junction-facing) face.
-/

open Real

namespace FieldsAndPotentialInADepleted

/-- The straight line through the values of the potential drop kk·(y − x)² at the cell ends a and a + L exceeds that parabola by kk·(x − a)·(a + L − x). -/
theorem linear_interpolation_minus_parabolic_potential (x y a L kk : ℝ) (hx : 0 < x) (hy : 0 < y) (ha : 0 < a) (hL : 0 < L) (hkk : 0 < kk) :
    kk * (y - a) ^ 2 * (a + L - x) / L + kk * (y - a - L) ^ 2 * (x - a) / L - kk * (y - x) ^ 2 = kk * (x - a) * (a + L - x) := by
  field_simp
  ring

/-- The field at the junction, written as the mean gap field plus kk·ss, equals (ρ·(ss + dd) + qq)/ee: the donor charge of the whole depleted layer plus the ring charge, per unit area, divided by the permittivity. -/
theorem junction_field_from_mean_gap_field (kk ss dd ee qq : ℝ) (hkk : 0 < kk) (hss : 0 < ss) (hdd : 0 < dd) (hee : 0 < ee) :
    (kk * ss ^ 2 + 2 * kk * ss * dd + qq * ss / ee) / ss + kk * ss = (2 * ee * kk * (ss + dd) + qq) / ee := by
  field_simp
  ring

/-- The field on the inner face of the ring, written as the mean gap field minus kk·ss, equals (ρ·dd + qq)/ee: the depleted donor charge beyond the ring plus the ring charge, per unit area, divided by the permittivity. -/
theorem ring_inner_face_field_from_mean_gap_field (kk ss dd ee qq : ℝ) (hkk : 0 < kk) (hss : 0 < ss) (hdd : 0 < dd) (hee : 0 < ee) :
    (kk * ss ^ 2 + 2 * kk * ss * dd + qq * ss / ee) / ss - kk * ss = (2 * ee * kk * dd + qq) / ee := by
  field_simp
  ring

end FieldsAndPotentialInADepleted
